import Mathlib

/-!
# Apparent roughness and correlation of fin edges with detection noise

A fin has two edges of equal roughness, and edge detection adds noise to both. The standard deviation of each edge's true displacement is s > 0, and r is the correlation between the two true displacements at the same position along the fin, both counted positive in the same direction. The noise has standard deviation n > 0 on each edge and is independent of the true displacements and between the edges. The measured variances are vc for the centre line (the mean of the two edge positions) and vw for the width. Their expressions are premises: vc = s²(1 + r)/2 + n²/2 and vw = 2s²(1 − r) + 2n².
-/

open Real

namespace ApparentRoughnessAndCorrelationOfFin

/-- The measured centre-line variance plus a quarter of the measured width variance equals the true variance of one edge plus the noise variance on one edge. -/
theorem centre_variance_add_quarter_width_variance (s n r vc vw : ℝ) (hs : 0 < s) (hn : 0 < n) (evc : vc = s ^ 2 * (1 + r) / 2 + n ^ 2 / 2)
    (evw : vw = 2 * s ^ 2 * (1 - r) + 2 * n ^ 2) :
    vc + vw / 4 = s ^ 2 + n ^ 2 := by
  subst evw evc
  ring

/-- The edge correlation computed from the measured variances as (4vc − vw)/(4vc + vw) equals the true correlation times s²/(s² + n²), the share of the true displacement in the total variance of an edge. -/
theorem apparent_correlation_with_detection_noise (s n r vc vw : ℝ) (hs : 0 < s) (hn : 0 < n) (hne : 4 * vc + vw ≠ 0)
    (evc : vc = s ^ 2 * (1 + r) / 2 + n ^ 2 / 2) (evw : vw = 2 * s ^ 2 * (1 - r) + 2 * n ^ 2) :
    (4 * vc - vw) / (4 * vc + vw) = r * s ^ 2 / (s ^ 2 + n ^ 2) := by
  subst evw evc
  grind

end ApparentRoughnessAndCorrelationOfFin
